import Mathlib

/-!
# Sticking probability from film thicknesses in two spherical cavities

A film is deposited from an isotropic gas in spherical cavities, each open through a circular mouth. Particles do not collide inside. Each impact sticks with the same probability; particles that do not stick leave at once with a cosine distribution, and those leaving through the mouth do not return. The film is too thin to change the cavity shape.

For one cavity, sy is the sticking probability and fy the fraction of the full sphere's area that belongs to the cap missing at the mouth. For two cavities exposed to the same gas for the same time, x1 and x2 are the film thicknesses, and v1 and v2 are the ratios of wall area to missing cap area. Sy is the sticking probability inferred from these data, and Hy the inferred thickness that an open flat surface would gain if every impact stuck.
-/

open Real

namespace StickingProbabilityFromFilmThicknessesIn

/-- Two expressions for the ratio of the impact flux on the cavity wall to that on an open flat surface are equal: fy / (1 − (1 − sy)(1 − fy)) and 1 / (1 + sy (1 − fy) / fy). -/
theorem wall_flux_ratio_forms_eq (sy fy : ℝ) (hsy : 0 < sy) (hfy : 0 < fy) (hne : 1 - (1 - sy) * (1 - fy) ≠ 0)
    (hne1 : 1 + sy * (1 - fy) / fy ≠ 0) :
    fy / (1 - (1 - sy) * (1 - fy)) = 1 / (1 + sy * (1 - fy) / fy) := by
  grind

/-- The logarithmic derivative of the inferred sticking probability with respect to the logarithm of the first thickness x1, with x2, v1 and v2 held fixed, is Hy / (v2 x2 − v1 x1). -/
theorem sticking_probability_log_deriv_first_thickness (x1 x2 v1 v2 Hy Sy : ℝ) (hx1 : 0 < x1) (hx2 : 0 < x2) (hv1 : 0 < v1) (hv2 : 0 < v2)
    (hne : x1 - x2 ≠ 0) (hne1 : v2 * x2 - v1 * x1 ≠ 0) (hne2 : Sy ≠ 0)
    (eHy : Hy = (v2 - v1) * x1 * x2 / (x1 - x2)) (eSy : Sy = (x1 - x2) / (v2 * x2 - v1 * x1)) :
    x1 * deriv (fun x1 ↦ (x1 - x2) / (v2 * x2 - v1 * x1)) x1 / Sy = Hy / (v2 * x2 - v1 * x1) := by
  subst eSy eHy
  have hder : HasDerivAt (fun x1 ↦ (x1 - x2) / (v2 * x2 - v1 * x1)) _ x1 :=
    ((hasDerivAt_id' _).sub_const x2).fun_div (((hasDerivAt_id' _).const_mul v1).const_sub (v2 * x2)) hne1
  rw [hder.deriv]
  field_simp
  ring

/-- The logarithmic derivative of the inferred sticking probability with respect to the logarithm of the second thickness x2, with x1, v1 and v2 held fixed, is −Hy / (v2 x2 − v1 x1). -/
theorem sticking_probability_log_deriv_second_thickness (x1 x2 v1 v2 Hy Sy : ℝ) (hx1 : 0 < x1) (hx2 : 0 < x2) (hv1 : 0 < v1) (hv2 : 0 < v2)
    (hne : x1 - x2 ≠ 0) (hne1 : v2 * x2 - v1 * x1 ≠ 0) (hne2 : Sy ≠ 0)
    (eHy : Hy = (v2 - v1) * x1 * x2 / (x1 - x2)) (eSy : Sy = (x1 - x2) / (v2 * x2 - v1 * x1)) :
    x2 * deriv (fun x2 ↦ (x1 - x2) / (v2 * x2 - v1 * x1)) x2 / Sy = (-Hy) / (v2 * x2 - v1 * x1) := by
  subst eSy eHy
  have hder : HasDerivAt (fun x2 ↦ (x1 - x2) / (v2 * x2 - v1 * x1)) _ x2 :=
    ((hasDerivAt_id' _).const_sub x1).fun_div (((hasDerivAt_id' _).const_mul v2).sub_const (v1 * x1)) hne1
  rw [hder.deriv]
  field_simp
  ring

/-- The logarithmic derivative of the inferred open-surface thickness Hy with respect to the logarithm of the first thickness x1, with x2, v1 and v2 held fixed, is −x2 / (x1 − x2). -/
theorem full_sticking_thickness_log_deriv_first_thickness (x1 x2 v1 v2 Hy : ℝ) (hx1 : 0 < x1) (hx2 : 0 < x2) (hv1 : 0 < v1) (hv2 : 0 < v2)
    (hne : x1 - x2 ≠ 0) (hne1 : Hy ≠ 0) (eHy : Hy = (v2 - v1) * x1 * x2 / (x1 - x2)) :
    x1 * deriv (fun x1 ↦ (v2 - v1) * x1 * x2 / (x1 - x2)) x1 / Hy = (-x2) / (x1 - x2) := by
  subst eHy
  have hder : HasDerivAt (fun x1 ↦ (v2 - v1) * x1 * x2 / (x1 - x2)) _ x1 :=
    (((hasDerivAt_id' _).const_mul (v2 - v1)).mul_const x2).fun_div ((hasDerivAt_id' _).sub_const x2) hne
  rw [hder.deriv]
  grind

/-- The logarithmic derivative of the inferred open-surface thickness Hy with respect to the logarithm of the second thickness x2, with x1, v1 and v2 held fixed, is x1 / (x1 − x2). -/
theorem full_sticking_thickness_log_deriv_second_thickness (x1 x2 v1 v2 Hy : ℝ) (hx1 : 0 < x1) (hx2 : 0 < x2) (hv1 : 0 < v1) (hv2 : 0 < v2)
    (hne : x1 - x2 ≠ 0) (hne1 : Hy ≠ 0) (eHy : Hy = (v2 - v1) * x1 * x2 / (x1 - x2)) :
    x2 * deriv (fun x2 ↦ (v2 - v1) * x1 * x2 / (x1 - x2)) x2 / Hy = x1 / (x1 - x2) := by
  subst eHy
  have hder : HasDerivAt (fun x2 ↦ (v2 - v1) * x1 * x2 / (x1 - x2)) _ x2 :=
    ((hasDerivAt_id' _).const_mul ((v2 - v1) * x1)).fun_div ((hasDerivAt_id' _).const_sub x1) hne
  rw [hder.deriv]
  grind

end StickingProbabilityFromFilmThicknessesIn
